import Mathlib

/-!
# Removal efficiency of a CF₄ abatement unit and its uncertainty

An abatement unit removes CF₄ from a steady exhaust stream, uniform over each sampling plane. The CF₄ mole fractions are xi at the inlet and xo at the outlet; the dilution factor xd is total outlet molar flow over total inlet molar flow. The penetration (fraction of CF₄ passing through) is xd·xo/xi, and the removal efficiency is 1 − xd·xo/xi.

The readings of xo, xi and xd have small independent errors with relative standard uncertainties ao, ai and ad. Alternatively, the outlet reading has noise of constant absolute standard deviation sg. To first order, the efficiency's variance is the sum of the squared products of each partial derivative and the corresponding absolute uncertainty.

The logarithm z of estimated over true penetration is taken as normal with mean zero and variance v; x is the order of the moment ⟨exp(x·z)⟩.
-/

open Real

namespace RemovalEfficiencyOfACfAbatement

/-- The apparent efficiency 1 − xo/xi, which ignores dilution, minus the true efficiency equals the penetration times (1 − 1/xd). -/
theorem apparent_minus_true_efficiency (xo xi xd : ℝ) (hxo : 0 < xo) (hxi : 0 < xi) (hxd : 0 < xd) :
    1 - xo / xi - (1 - xd * xo / xi) = xd * xo / xi * (1 - 1 / xd) := by
  field_simp
  ring

/-- The first-order variance of the efficiency, summed over the contributions of the outlet mole fraction, inlet mole fraction and dilution factor, equals the squared penetration times ao² + ai² + ad². -/
theorem first_order_efficiency_variance_from_relative_uncertainties (xo xi xd ao ai ad : ℝ) (hxo : 0 < xo) (hxi : 0 < xi) (hxd : 0 < xd) (hao : 0 < ao)
    (hai : 0 < ai) (had : 0 < ad) :
    (deriv (fun xo ↦ 1 - xd * xo / xi) xo * xo * ao) ^ 2 + (deriv (fun xi ↦ 1 - xd * xo / xi) xi * xi * ai) ^ 2 + (deriv (fun xd ↦ 1 - xd * xo / xi) xd * xd * ad) ^ 2 = (xd * xo / xi) ^ 2 * (ao ^ 2 + ai ^ 2 + ad ^ 2) := by
  have hder1 : HasDerivAt (fun xo ↦ 1 - xd * xo / xi) _ xo :=
    (((hasDerivAt_id' _).const_mul xd).div_const xi).const_sub 1
  have hder2 : HasDerivAt (fun xi ↦ 1 - xd * xo / xi) _ xi :=
    ((hasDerivAt_const _ (xd * xo)).fun_div (hasDerivAt_id' _) (by positivity)).const_sub 1
  have hder3 : HasDerivAt (fun xd ↦ 1 - xd * xo / xi) _ xd :=
    (((hasDerivAt_id' _).mul_const xo).div_const xi).const_sub 1
  rw [hder1.deriv, hder2.deriv, hder3.deriv]
  field_simp
  ring

/-- Completing the square, the exponent x·z − z²/(2v) of exp(x·z) times the normal density equals −(z − x·v)²/(2v) + x²·v/2. -/
theorem complete_square_in_gaussian_moment_exponent (v x z : ℝ) (hv : 0 < v) (hx : 0 < x) :
    x * z - z ^ 2 / (2 * v) = (-(z - x * v) ^ 2) / (2 * v) + x ^ 2 * v / 2 := by
  field_simp
  ring

/-- With outlet noise of absolute standard deviation sg, the first-order variance of the efficiency equals (xd·sg/xi)², a term independent of the outlet mole fraction, plus the squared penetration times ai² + ad². -/
theorem first_order_efficiency_variance_with_constant_outlet_noise (xo xi xd ai ad sg : ℝ) (hxo : 0 < xo) (hxi : 0 < xi) (hxd : 0 < xd) (hai : 0 < ai)
    (had : 0 < ad) (hsg : 0 < sg) :
    (deriv (fun xo ↦ 1 - xd * xo / xi) xo * sg) ^ 2 + (deriv (fun xi ↦ 1 - xd * xo / xi) xi * xi * ai) ^ 2 + (deriv (fun xd ↦ 1 - xd * xo / xi) xd * xd * ad) ^ 2 = (xd * sg / xi) ^ 2 + (xd * xo / xi) ^ 2 * (ai ^ 2 + ad ^ 2) := by
  have hder1 : HasDerivAt (fun xo ↦ 1 - xd * xo / xi) _ xo :=
    (((hasDerivAt_id' _).const_mul xd).div_const xi).const_sub 1
  have hder2 : HasDerivAt (fun xi ↦ 1 - xd * xo / xi) _ xi :=
    ((hasDerivAt_const _ (xd * xo)).fun_div (hasDerivAt_id' _) (by positivity)).const_sub 1
  have hder3 : HasDerivAt (fun xd ↦ 1 - xd * xo / xi) _ xd :=
    (((hasDerivAt_id' _).mul_const xo).div_const xi).const_sub 1
  rw [hder1.deriv, hder2.deriv, hder3.deriv]
  field_simp
  ring

end RemovalEfficiencyOfACfAbatement
